import Mathlib

/-!
# Pressure under a wafer on a viscoelastic polishing pad

A rigid wafer presses to depth dd into a polishing pad moving at speed vv. The pad consists of independent columns: a spring ka (relaxed stiffness) parallel to a Maxwell arm with spring kb and relaxation time ts. With compression u and dashpot displacement q, the pressure is ka·u + kb·(u−q), and ts·dq/dt = u−q. Unless stated otherwise, columns arrive fully recovered and are compressed in a step.

Here s is the distance travelled since entry, ll = vv·ts the relaxation length, aa an entry ramp's length, cc the chord length under the wafer divided by ll, and b = kb/ka. In the recovery theorem, t is time since release. The symbol g means: in the peak factor, the wafer average of exp(−s/ll); in the unloaded column, q; in the entry amplitude, exp(−T/τc), with T the unloaded time between passes and τc = ts·(ka+kb)/ka the creep time.
-/

open Real

namespace PressureUnderAWaferOnA

/-- Under the wafer, the dashpot displacement q(s) = dd·(1 − exp(−s/(vv·ts))) satisfies vv·ts·dq/ds = dd − q. -/
theorem dashpot_displacement_solves_relaxation_equation (s dd ts vv : ℝ) (hs : 0 < s) (hdd : 0 < dd) (hts : 0 < ts) (hvv : 0 < vv) :
    vv * ts * deriv (fun s ↦ dd * (1 - exp ((-s) / (vv * ts)))) s = dd - dd * (1 - exp ((-s) / (vv * ts))) := by
  have hder : HasDerivAt (fun s ↦ dd * (1 - exp ((-s) / (vv * ts)))) _ s :=
    (((hasDerivAt_id' _).fun_neg.div_const (vv * ts)).exp.const_sub 1).const_mul dd
  rw [hder.deriv]
  field_simp
  ring

/-- With compression dd and dashpot displacement q = dd·(1 − exp(−s/(vv·ts))), the pressure ka·dd + kb·(dd − q) equals dd·(ka + kb·exp(−s/(vv·ts))). -/
theorem pressure_profile_after_step_entry (s ka kb dd ts vv : ℝ) (hs : 0 < s) (hka : 0 < ka) (hkb : 0 < kb) (hdd : 0 < dd)
    (hts : 0 < ts) (hvv : 0 < vv) :
    ka * dd + kb * (dd - dd * (1 - exp ((-s) / (vv * ts)))) = dd * (ka + kb * exp ((-s) / (vv * ts))) := by
  ring

/-- At the leading edge s = 0, the pressure profile dd·(ka + kb·exp(−s/ll)) has slope −kb·dd/ll with respect to s. -/
theorem pressure_slope_at_leading_edge (ka kb dd ll : ℝ) (hka : 0 < ka) (hkb : 0 < kb) (hdd : 0 < dd) (hll : 0 < ll) :
    deriv (fun s ↦ dd * (ka + kb * exp ((-s) / ll))) 0 = (-kb) * dd / ll := by
  have hder : HasDerivAt (fun s ↦ dd * (ka + kb * exp ((-s) / ll))) _ 0 :=
    ((((hasDerivAt_id' _).fun_neg.div_const ll).exp.const_mul kb).const_add ka).const_mul dd
  rw [hder.deriv]
  simp
  ring

/-- At fixed wafer average g, the peak factor (1 + b)/(1 + b·g), the ratio of leading-edge to mean pressure, has derivative 1 − g with respect to the stiffness contrast b at b = 0. -/
theorem peak_factor_slope_at_zero_stiffness_contrast (g : ℝ) (hg : 0 < g) (hne : 1 + 0 * g ≠ 0) :
    deriv (fun b ↦ (1 + b) / (1 + b * g)) 0 = 1 - g := by
  have hder : HasDerivAt (fun b ↦ (1 + b) / (1 + b * g)) _ 0 :=
    ((hasDerivAt_id' _).const_add 1).fun_div (((hasDerivAt_id' _).mul_const g).const_add 1) (by positivity)
  rw [hder.deriv]
  ring

/-- On a linear entry ramp of length aa, the Maxwell spring compression w(s) = (dd·ll/aa)·(1 − exp(−s/ll)) satisfies dw/ds = dd/aa − w/ll. -/
theorem maxwell_spring_compression_solves_ramp_equation (s dd ll aa : ℝ) (hs : 0 < s) (hdd : 0 < dd) (hll : 0 < ll) (haa : 0 < aa) :
    deriv (fun s ↦ dd * ll / aa * (1 - exp ((-s) / ll))) s = dd / aa - dd / aa * (1 - exp ((-s) / ll)) := by
  have hder : HasDerivAt (fun s ↦ dd * ll / aa * (1 - exp ((-s) / ll))) _ s :=
    (((hasDerivAt_id' _).fun_neg.div_const ll).exp.const_sub 1).const_mul (dd * ll / aa)
  rw [hder.deriv]
  field_simp
  ring

/-- A column with dashpot displacement g and compression u = g·kb/(ka + kb) has zero pressure ka·u + kb·(u − g). The identity is written with g added to both sides. -/
theorem pressure_vanishes_at_unloaded_compression (g ka kb : ℝ) (hg : 0 < g) (hka : 0 < ka) (hkb : 0 < kb) :
    ka * (kb / (ka + kb)) * g + kb * (kb / (ka + kb) * g - g) + g = g := by
  field_simp
  ring

/-- The decay q(t) = exp(−t/τc), with creep time τc = ts·(ka + kb)/ka, satisfies the dashpot equation of an unloaded column, ts·dq/dt = (kb/(ka + kb) − 1)·q. -/
theorem creep_decay_solves_recovery_equation (t ka kb ts : ℝ) (ht : 0 < t) (hka : 0 < ka) (hkb : 0 < kb) (hts : 0 < ts) :
    ts * deriv (fun t ↦ exp ((-t) * ka / ((ka + kb) * ts))) t = (kb / (ka + kb) - 1) * exp ((-t) * ka / ((ka + kb) * ts)) := by
  have hder : HasDerivAt (fun t ↦ exp ((-t) * ka / ((ka + kb) * ts))) _ t :=
    (((hasDerivAt_id' _).fun_neg.mul_const ka).div_const ((ka + kb) * ts)).exp
  rw [hder.deriv]
  field_simp
  ring

/-- For repeated passes, the entry amplitude (1 − g)/(1 − g·exp(−cc)), the Maxwell spring compression at entry as a fraction of dd, has derivative −(1 − exp(−cc)) with respect to g at full recovery, g = 0. -/
theorem entry_amplitude_slope_at_full_recovery (cc : ℝ) (hcc : 0 < cc) (hne : 1 - 0 * exp (-cc) ≠ 0) :
    deriv (fun g ↦ (1 - g) / (1 - g * exp (-cc))) 0 = -(1 - exp (-cc)) := by
  have hder : HasDerivAt (fun g ↦ (1 - g) / (1 - g * exp (-cc))) _ 0 :=
    ((hasDerivAt_id' _).const_sub 1).fun_div (((hasDerivAt_id' _).mul_const (exp (-cc))).const_sub 1) (by positivity)
  rw [hder.deriv]
  ring

end PressureUnderAWaferOnA
